import Mathlib

/-!
# Sensitivity of the polarisation charge and surface barrier inferred under a GaN cap

An undoped GaN cap covers an AlGaN barrier of thickness dd on a GaN buffer. Electrons form a sheet at the lower face of the barrier. Their areal density falls as the cap grows, then stays constant once holes gather at the upper face. Polarisation charges of equal magnitude and opposite sign lie at the two faces. The surface barrier is the height of the conduction band edge above the Fermi level at the free surface, the same for every cap.

ep is the permittivity, common to cap and barrier, divided by the square of the elementary charge; gg is the GaN band gap. rb is the constant electron density under thick caps. r1, r2, r3 are the densities under thin caps of thickness 1, 2, 3 in the chosen length unit. Af is the least-squares coefficient in density = Af/(dd + cap thickness), and q2 is the sum of the squares of 1/(dd + cap thickness).
-/

open Real

namespace SensitivityOfThePolarisationChargeAnd

/-- The inferred polarisation charge per area, in units of the elementary charge, is rb + ep·gg/dd. Its derivative with respect to the barrier thickness dd, at fixed rb, ep and gg, is −ep·gg/dd². -/
theorem deriv_polarisation_charge_wrt_barrier_thickness (ep dd gg rb : ℝ) (hep : 0 < ep) (hdd : 0 < dd) (hgg : 0 < gg) (hrb : 0 < rb) :
    deriv (fun dd ↦ rb + ep * gg / dd) dd = (-ep) * gg / dd ^ 2 := by
  have hder : HasDerivAt (fun dd ↦ rb + ep * gg / dd) _ dd :=
    ((hasDerivAt_const _ (ep * gg)).fun_div (hasDerivAt_id' _) (by positivity)).const_add rb
  rw [hder.deriv]
  ring

/-- The surface barrier inferred from the three thin-cap densities and the constant density is gg − (Af − rb·dd)/ep. Its derivative with respect to ep, with the densities, dd and gg held fixed, is (Af − rb·dd)/ep². -/
theorem deriv_surface_barrier_wrt_scaled_permittivity (ep dd gg r1 r2 r3 rb q2 Af : ℝ) (hep : 0 < ep) (hdd : 0 < dd) (hgg : 0 < gg)
    (hr1 : 0 < r1) (hr2 : 0 < r2) (hr3 : 0 < r3) (hrb : 0 < rb)
    (eq2 : q2 = 1 / (dd + 1) ^ 2 + 1 / (dd + 2) ^ 2 + 1 / (dd + 3) ^ 2)
    (eAf : Af = (r1 / (dd + 1) + r2 / (dd + 2) + r3 / (dd + 3)) / q2) :
    deriv (fun ep ↦ gg - ((r1 / (dd + 1) + r2 / (dd + 2) + r3 / (dd + 3)) / (1 / (dd + 1) ^ 2 + 1 / (dd + 2) ^ 2 + 1 / (dd + 3) ^ 2) - rb * dd) / ep) ep = (Af - rb * dd) / ep ^ 2 := by
  subst eAf eq2
  have hder : HasDerivAt (fun ep ↦ gg - ((r1 / (dd + 1) + r2 / (dd + 2) + r3 / (dd + 3)) / (1 / (dd + 1) ^ 2 + 1 / (dd + 2) ^ 2 + 1 / (dd + 3) ^ 2) - rb * dd) / ep) _ ep :=
    ((hasDerivAt_const _ ((r1 / (dd + 1) + r2 / (dd + 2) + r3 / (dd + 3)) / (1 / (dd + 1) ^ 2 + 1 / (dd + 2) ^ 2 + 1 / (dd + 3) ^ 2) - rb * dd)).fun_div (hasDerivAt_id' _) (by positivity)).const_sub gg
  rw [hder.deriv]
  ring

end SensitivityOfThePolarisationChargeAnd
